import Mathlib

/-!
# Charged dislocation kinks in a semiconductor: symmetry and slope of the charge-state sum

A dislocation in a semiconductor glides by the drift of kinks, which can be negative, neutral or positive. The kinks are dilute and in thermal equilibrium, and each charge state has degeneracy one. Here ef is the Fermi level, ea and ed are the acceptor and donor levels of a kink, and th = kT > 0 is the thermal energy. Relative to a neutral kink, a negative kink has the statistical weight w₋ = exp((ef − ea)/th) and a positive kink has w₊ = exp((ed − ef)/th). The charge-state sum is Zs = 1 + w₋ + w₊. For a long segment with both ends in the same lattice valley, at fixed temperature and small fixed stress, with equal kink mobilities and doping acting through ef alone, the glide velocity is proportional to Zs. The theorems concern Zs as a function of ef.
-/

open Real

namespace ChargedDislocationKinksInASemiconductor

/-- The charge-state sum Zs is unchanged when the Fermi level ef is replaced by ea + ed − ef, its mirror image about the midpoint (ea + ed)/2 of the acceptor and donor levels. -/
theorem charge_state_sum_symmetric_about_level_midpoint (ef ea ed th Zs : ℝ) (hth : 0 < th)
    (eZs : Zs = 1 + exp ((ef - ea) / th) + exp ((ed - ef) / th)) :
    1 + exp ((ea + ed - ef - ea) / th) + exp ((ed - (ea + ed - ef)) / th) = Zs := by
  subst eZs
  ring

/-- The thermal energy th times the derivative of ln Zs with respect to the Fermi level ef, at fixed ea, ed and th, equals (w₋ − w₊)/Zs, the mean number of extra electrons on a kink. -/
theorem log_charge_state_sum_slope_eq_mean_extra_electrons (ef ea ed th Zs : ℝ) (hth : 0 < th)
    (eZs : Zs = 1 + exp ((ef - ea) / th) + exp ((ed - ef) / th)) :
    th * deriv (fun ef ↦ log (1 + exp ((ef - ea) / th) + exp ((ed - ef) / th))) ef = (exp ((ef - ea) / th) - exp ((ed - ef) / th)) / Zs := by
  subst eZs
  have hder : HasDerivAt (fun ef ↦ log (1 + exp ((ef - ea) / th) + exp ((ed - ef) / th))) _ ef :=
    (((((hasDerivAt_id' _).sub_const ea).div_const th).exp.const_add 1).fun_add (((hasDerivAt_id' _).const_sub ed).div_const th).exp).log (by positivity)
  rw [hder.deriv]
  field_simp
  ring

end ChargedDislocationKinksInASemiconductor
